import Mathlib

/-!
# Threshold depth for brittle cutting by a single grit

A grit at depth d in a brittle wafer carries the peak normal load P = As·Hs·d², where Hs is the hardness and As·d² the projected contact area. It drives a half-penny crack of radius cr with stress intensity factor K = Xs·P/cr^(3/2). The crack stops when K equals the toughness Ks. The dimensionless coefficient is Xs = xs·√(Es/Hs), with Young's modulus Es and xs fixed by grit shape and manner of loading. Cutting is called brittle when cr > ms·d, for a fixed number ms. These premises give the threshold depth d_c = ms³·(Ks/(Xs·As·Hs))² = ms³·Ks²/(xs²·As²·Es·Hs), which the theorems take as given. A test groove with the same material, grit shape and manner of loading has peak load Pt, depth under load dt and crack radius ct, so Ks/Xs = Pt/ct^(3/2) and As·Hs = Pt/dt². All these quantities are positive.
-/

open Real

namespace ThresholdDepthForBrittleCuttingBy

/-- At fixed load P and coefficient Xs, the derivative of the stress intensity factor K = Xs·P/cr^(3/2) with respect to the crack radius cr is −(3/2)·K/cr. -/
theorem stress_intensity_deriv_crack_radius (P cr Xs : ℝ) (hP : 0 < P) (hcr : 0 < cr) (hXs : 0 < Xs) :
    deriv (fun cr ↦ Xs * P / (√cr) ^ 3) cr = (-3) / 2 * (Xs * P / (√cr) ^ 3) / cr := by
  have hder : HasDerivAt (fun cr ↦ Xs * P / (√cr) ^ 3) _ cr :=
    (hasDerivAt_const _ (Xs * P)).fun_div (((hasDerivAt_id' _).sqrt (by positivity)).fun_pow 3) (by positivity)
  rw [hder.deriv]
  grind

/-- The logarithmic sensitivity of the threshold depth to the hardness, Hs·∂(ln d_c)/∂Hs, is −1 when ms, Ks, xs, As and Es are held fixed. -/
theorem threshold_log_sensitivity_hardness (As Hs Es Ks xs ms : ℝ) (hAs : 0 < As) (hHs : 0 < Hs) (hEs : 0 < Es) (hKs : 0 < Ks)
    (hxs : 0 < xs) (hms : 0 < ms) :
    Hs * deriv (fun Hs ↦ log (ms ^ 3 * Ks ^ 2 / (xs ^ 2 * As ^ 2 * Es * Hs))) Hs = -1 := by
  have hder : HasDerivAt (fun Hs ↦ log (ms ^ 3 * Ks ^ 2 / (xs ^ 2 * As ^ 2 * Es * Hs))) _ Hs :=
    ((hasDerivAt_const _ (ms ^ 3 * Ks ^ 2)).fun_div ((hasDerivAt_id' _).const_mul (xs ^ 2 * As ^ 2 * Es)) (by positivity)).log (by positivity)
  rw [hder.deriv]
  field_simp
  ring

/-- The logarithmic sensitivity of the threshold depth to the ratio ms that defines brittle cutting, ms·∂(ln d_c)/∂ms, is 3 when Ks, xs, As, Es and Hs are held fixed. -/
theorem threshold_log_sensitivity_brittle_criterion (As Hs Es Ks xs ms : ℝ) (hAs : 0 < As) (hHs : 0 < Hs) (hEs : 0 < Es) (hKs : 0 < Ks)
    (hxs : 0 < xs) (hms : 0 < ms) :
    ms * deriv (fun ms ↦ log (ms ^ 3 * Ks ^ 2 / (xs ^ 2 * As ^ 2 * Es * Hs))) ms = 3 := by
  have hder : HasDerivAt (fun ms ↦ log (ms ^ 3 * Ks ^ 2 / (xs ^ 2 * As ^ 2 * Es * Hs))) _ ms :=
    ((((hasDerivAt_id' _).fun_pow 3).mul_const (Ks ^ 2)).div_const (xs ^ 2 * As ^ 2 * Es * Hs)).log (by positivity)
  rw [hder.deriv]
  field_simp
  ring

/-- The logarithmic sensitivity of the threshold depth to the toughness, Ks·∂(ln d_c)/∂Ks, is 2 when ms, xs, As, Es and Hs are held fixed. -/
theorem threshold_log_sensitivity_toughness (As Hs Es Ks xs ms : ℝ) (hAs : 0 < As) (hHs : 0 < Hs) (hEs : 0 < Es) (hKs : 0 < Ks)
    (hxs : 0 < xs) (hms : 0 < ms) :
    Ks * deriv (fun Ks ↦ log (ms ^ 3 * Ks ^ 2 / (xs ^ 2 * As ^ 2 * Es * Hs))) Ks = 2 := by
  have hder : HasDerivAt (fun Ks ↦ log (ms ^ 3 * Ks ^ 2 / (xs ^ 2 * As ^ 2 * Es * Hs))) _ Ks :=
    ((((hasDerivAt_id' _).fun_pow 2).const_mul (ms ^ 3)).div_const (xs ^ 2 * As ^ 2 * Es * Hs)).log (by positivity)
  rw [hder.deriv]
  field_simp
  ring

/-- The logarithmic sensitivity of the threshold depth to the crack coefficient xs, xs·∂(ln d_c)/∂xs, is −2 when ms, Ks, As, Es and Hs are held fixed. -/
theorem threshold_log_sensitivity_crack_coefficient (As Hs Es Ks xs ms : ℝ) (hAs : 0 < As) (hHs : 0 < Hs) (hEs : 0 < Es) (hKs : 0 < Ks)
    (hxs : 0 < xs) (hms : 0 < ms) :
    xs * deriv (fun xs ↦ log (ms ^ 3 * Ks ^ 2 / (xs ^ 2 * As ^ 2 * Es * Hs))) xs = -2 := by
  have hder : HasDerivAt (fun xs ↦ log (ms ^ 3 * Ks ^ 2 / (xs ^ 2 * As ^ 2 * Es * Hs))) _ xs :=
    ((hasDerivAt_const _ (ms ^ 3 * Ks ^ 2)).fun_div (((((hasDerivAt_id' _).fun_pow 2).mul_const (As ^ 2)).mul_const Es).mul_const Hs) (by positivity)).log (by positivity)
  rw [hder.deriv]
  field_simp
  ring

/-- The logarithmic sensitivity of the threshold depth to the contact area coefficient, As·∂(ln d_c)/∂As, is −2 when ms, Ks, xs, Es and Hs are held fixed. -/
theorem threshold_log_sensitivity_contact_area_coefficient (As Hs Es Ks xs ms : ℝ) (hAs : 0 < As) (hHs : 0 < Hs) (hEs : 0 < Es) (hKs : 0 < Ks)
    (hxs : 0 < xs) (hms : 0 < ms) :
    As * deriv (fun As ↦ log (ms ^ 3 * Ks ^ 2 / (xs ^ 2 * As ^ 2 * Es * Hs))) As = -2 := by
  have hder : HasDerivAt (fun As ↦ log (ms ^ 3 * Ks ^ 2 / (xs ^ 2 * As ^ 2 * Es * Hs))) _ As :=
    ((hasDerivAt_const _ (ms ^ 3 * Ks ^ 2)).fun_div (((((hasDerivAt_id' _).fun_pow 2).const_mul (xs ^ 2)).mul_const Es).mul_const Hs) (by positivity)).log (by positivity)
  rw [hder.deriv]
  field_simp
  ring

/-- The logarithmic sensitivity of the threshold depth to Young's modulus, Es·∂(ln d_c)/∂Es, is −1 when the toughness Ks and ms, xs, As and Hs are held fixed. -/
theorem threshold_log_sensitivity_youngs_modulus (As Hs Es Ks xs ms : ℝ) (hAs : 0 < As) (hHs : 0 < Hs) (hEs : 0 < Es) (hKs : 0 < Ks)
    (hxs : 0 < xs) (hms : 0 < ms) :
    Es * deriv (fun Es ↦ log (ms ^ 3 * Ks ^ 2 / (xs ^ 2 * As ^ 2 * Es * Hs))) Es = -1 := by
  have hder : HasDerivAt (fun Es ↦ log (ms ^ 3 * Ks ^ 2 / (xs ^ 2 * As ^ 2 * Es * Hs))) _ Es :=
    ((hasDerivAt_const _ (ms ^ 3 * Ks ^ 2)).fun_div (((hasDerivAt_id' _).const_mul (xs ^ 2 * As ^ 2)).mul_const Hs) (by positivity)).log (by positivity)
  rw [hder.deriv]
  field_simp
  ring

/-- With the test groove values Pt/ct^(3/2) for Ks/Xs and Pt/dt² for As·Hs, the expression for the threshold depth equals ms³·dt⁴/ct³. The load Pt cancels. -/
theorem threshold_from_test_groove_load_cancels (ms Pt ct dt : ℝ) (hms : 0 < ms) (hPt : 0 < Pt) (hct : 0 < ct) (hdt : 0 < dt) :
    ms ^ 3 * (Pt / (√ct) ^ 3 / (Pt / dt ^ 2)) ^ 2 = ms ^ 3 * dt ^ 4 / ct ^ 3 := by
  grind

end ThresholdDepthForBrittleCuttingBy
